import Mathlib

/-!
# Astigmatism across a corrected ring field

Rotationally symmetric projection optics have the astigmatic wavefront error C(h)·ρ²·cos 2φ, with C(h) = A·h² − Bm·h⁴. Here h is the image height (distance from the optical axis), ρ the pupil radius scaled to 1 at the edge, and φ the pupil angle from the field direction. The coefficient C vanishes on a ring of radius h0 = √(A/Bm). The symbol x is h − h0 in the expansion about the ring, and |h − h0|/h0 in the comparison of two heights.

A tolerance W on |C| gives the ring a usable width w = W/(A·h0), to first order in W. A slit of width s covers the heights from h0 − s/2 to h0 + s/2. With a common scale factor k, om·k is w/h0 and sg·k is s/h0.
-/

open Real

namespace AstigmatismAcrossACorrectedRingField

/-- The astigmatism coefficient A·h² − Bm·h⁴ vanishes at the image height √(A/Bm). -/
theorem astigmatism_coeff_zero_at_ring_radius (A Bm : ℝ) (hA : 0 < A) (hBm : 0 < Bm) :
    A * (√(A / Bm)) ^ 2 - Bm * (√(A / Bm)) ^ 4 = 0 := by
  grind

/-- The derivative of the astigmatism coefficient with respect to image height is −2·A·h0 on the corrected ring. -/
theorem astigmatism_coeff_deriv_at_ring_radius (h0 A : ℝ) (hh0 : 0 < h0) (hA : 0 < A) :
    deriv (fun h ↦ A * h ^ 2 - A * h ^ 4 / h0 ^ 2) h0 = (-2) * A * h0 := by
  have hder : HasDerivAt (fun h ↦ A * h ^ 2 - A * h ^ 4 / h0 ^ 2) _ h0 :=
    (((hasDerivAt_id' _).fun_pow 2).const_mul A).fun_sub ((((hasDerivAt_id' _).fun_pow 4).const_mul A).div_const (h0 ^ 2))
  rw [hder.deriv]
  field_simp
  ring

/-- At a distance x outside the corrected ring, the astigmatism coefficient equals −A·(2·h0·x + 5·x² + 4·x³/h0 + x⁴/h0²). -/
theorem astigmatism_coeff_expansion_about_ring (h0 A x : ℝ) (hh0 : 0 < h0) (hA : 0 < A) (hx : 0 < x) :
    A * (h0 + x) ^ 2 - A * (h0 + x) ^ 4 / h0 ^ 2 = (-A) * (2 * h0 * x + 5 * x ^ 2 + 4 * x ^ 3 / h0 + x ^ 4 / h0 ^ 2) := by
  field_simp
  ring

/-- At the image height h0/√2, the astigmatism coefficient is A·h0²/4. -/
theorem astigmatism_coeff_at_ring_radius_div_sqrt_two (h0 A : ℝ) (hh0 : 0 < h0) (hA : 0 < A) :
    A * (h0 / √2) ^ 2 * (1 - (h0 / √2) ^ 2 / h0 ^ 2) = A * h0 ^ 2 / 4 := by
  grind

/-- For x < 1, the magnitude of the astigmatism coefficient at height h0·(1 + x) exceeds that at h0·(1 − x) by 10·x² + 2·x⁴, in units of A·h0². -/
theorem outer_sub_inner_astigmatism_magnitude (x : ℝ) (hx : 0 < x) :
    (1 + x) ^ 2 * (2 * x + x ^ 2) - (1 - x) ^ 2 * (2 * x - x ^ 2) = 10 * x ^ 2 + 2 * x ^ 4 := by
  ring

/-- The margin is the largest change of A, of either sign and at fixed Bm, that keeps |C| ≤ W across the slit. Its formula, divided by A, has the derivative om − sg with respect to the common scale k of ring width and slit width, at k = 0. -/
theorem relative_margin_deriv_at_zero_scale (om sg : ℝ) (hom : 0 < om) (hsg : 0 < sg) (hne : (1 + sg * 0 / 2) ^ 2 ≠ 0) :
    deriv (fun k ↦ om * k / (1 + sg * k / 2) ^ 2 - ((1 + sg * k / 2) ^ 2 - 1)) 0 = om - sg := by
  have hder : HasDerivAt (fun k ↦ om * k / (1 + sg * k / 2) ^ 2 - ((1 + sg * k / 2) ^ 2 - 1)) _ 0 :=
    (((hasDerivAt_id' _).const_mul om).fun_div (((((hasDerivAt_id' _).const_mul sg).div_const 2).const_add 1).fun_pow 2) (by positivity)).fun_sub ((((((hasDerivAt_id' _).const_mul sg).div_const 2).const_add 1).fun_pow 2).sub_const 1)
  rw [hder.deriv]
  ring

end AstigmatismAcrossACorrectedRingField
